import Mathlib

/-!
# Johnson's alloy cross potential under gauge transformations

In the embedded-atom model of an A–B alloy, the energy sums embedding energies F(ρ) and pair potentials. At a given distance, fA, fB are the densities contributed by A and B atoms, and vA, vB the A–A and B–B pair potentials, all assumed positive. A gauge transformation adds kapA·ρ to A's embedding function and −2·kapA·fA to vA; likewise for B with kapB. Johnson's cross potential is (fB/fA·vA + fA/fB·vB)/2.

In the three-atom example, atoms 1, 2 (A) and 3 (B) are copies of one element with density exp(−2r), embedding function −√ρ and pair potential 1/r², in gauges kapA and kapB. Here r12, r13, r23 are the distances, a12, a13, a23 the corresponding density contributions, Eemb the untransformed total embedding energy, vA13, vA23 the transformed A–A potential at r13, r23, and Ecopies the transformed total energy with Johnson's cross potential, here the arithmetic mean.
-/

open Real

namespace JohnsonSAlloyCrossPotentialUnder

/-- When the elemental pair potentials are gauge transformed to vA − 2·kapA·fA and vB − 2·kapB·fB, Johnson's cross potential changes by −kapA·fB − kapB·fA. -/
theorem johnson_cross_potential_gauge_shift (fA fB vA vB kapA kapB : ℝ) (hfA : 0 < fA) (hfB : 0 < fB) (hvA : 0 < vA) (hvB : 0 < vB) :
    (fB / fA * (vA - 2 * kapA * fA) + fA / fB * (vB - 2 * kapB * fB)) / 2 = (fB / fA * vA + fA / fB * vB) / 2 - kapA * fB - kapB * fA := by
  field_simp
  ring

/-- Johnson's cross potential divided by the product of the densities fA·fB is the arithmetic mean of vA/fA² and vB/fB². -/
theorem johnson_cross_potential_symmetric_form (fA fB vA vB : ℝ) (hfA : 0 < fA) (hfB : 0 < fB) (hvA : 0 < vA) (hvB : 0 < vB) :
    (fB / fA * vA + fA / fB * vB) / (2 * fA * fB) = (vA / fA ^ 2 + vB / fB ^ 2) / 2 := by
  field_simp

/-- In the three-atom example, where A and B are the same element written in two arbitrary gauges, the total energy equals that of the untransformed pure element, Eemb + 1/r12² + 1/r13² + 1/r23². -/
theorem three_atom_alloy_of_gauge_copies_has_pure_element_energy (r12 r13 r23 kapA kapB a12 a13 a23 Eemb vA13 vA23 Ecopies : ℝ) (hr12 : 0 < r12)
    (hr13 : 0 < r13) (hr23 : 0 < r23) (ea12 : a12 = exp ((-2) * r12))
    (ea13 : a13 = exp ((-2) * r13)) (ea23 : a23 = exp ((-2) * r23))
    (eEemb : Eemb = (-√(a12 + a13)) - √(a12 + a23) - √(a13 + a23))
    (evA13 : vA13 = 1 / r13 ^ 2 - 2 * kapA * a13)
    (evA23 : vA23 = 1 / r23 ^ 2 - 2 * kapA * a23)
    (eEcopies : Ecopies = Eemb + kapA * (2 * a12 + a13 + a23) + kapB * (a13 + a23) + 1 / r12 ^ 2 - 2 * kapA * a12 + (vA13 + 1 / r13 ^ 2 - 2 * kapB * a13) / 2 + (vA23 + 1 / r23 ^ 2 - 2 * kapB * a23) / 2) :
    Ecopies = Eemb + 1 / r12 ^ 2 + 1 / r13 ^ 2 + 1 / r23 ^ 2 := by
  subst eEcopies evA23 evA13 eEemb ea23 ea13 ea12
  ring

end JohnsonSAlloyCrossPotentialUnder
